import Mathlib

/-!
# Radial heat conduction in cylindrical and spherical shells

Heat flows radially through a cylindrical or spherical shell in a steady state, with no heat source inside the shell. The temperature depends on the radius alone, and the end planes of the cylinder are insulated. The material obeys Fourier's law with a constant, isotropic thermal conductivity kc. The variable r is the distance from the axis of the cylinder or from the centre of the sphere, ra is the inner radius of the shell, and T1 is the temperature at ra. The length of the cylinder is ell. Qs is the heat rate (heat per time) through the whole shell, counted positive outward.
-/

open Real

namespace RadialHeatConductionInCylindricalAnd

/-- For the logarithmic temperature profile of a cylindrical shell, the conductivity times the lateral area 2π·r·ell times the negative temperature gradient at radius r equals the heat rate Qs. -/
theorem cylinder_log_profile_carries_heat_rate (r ra kc ell Qs T1 : ℝ) (hr : 0 < r) (hra : 0 < ra) (hkc : 0 < kc) (hell : 0 < ell)
    (hQs : 0 < Qs) (hT1 : 0 < T1) :
    (-kc) * 2 * π * r * ell * deriv (fun r ↦ T1 - Qs * log (r / ra) / (2 * π * kc * ell)) r = Qs := by
  have hder : HasDerivAt (fun r ↦ T1 - Qs * log (r / ra) / (2 * π * kc * ell)) _ r :=
    (((((hasDerivAt_id' _).div_const ra).log (by positivity)).const_mul Qs).div_const (2 * π * kc * ell)).const_sub T1
  rw [hder.deriv]
  field_simp

/-- For the temperature profile of a spherical shell, which varies with 1/r, the conductivity times the spherical area 4π·r² times the negative temperature gradient at radius r equals the heat rate Qs. -/
theorem sphere_inverse_radius_profile_carries_heat_rate (r ra kc Qs T1 : ℝ) (hr : 0 < r) (hra : 0 < ra) (hkc : 0 < kc) (hQs : 0 < Qs)
    (hT1 : 0 < T1) :
    (-kc) * 4 * π * r ^ 2 * deriv (fun r ↦ T1 - Qs * (1 / ra - 1 / r) / (4 * π * kc)) r = Qs := by
  have hder : HasDerivAt (fun r ↦ T1 - Qs * (1 / ra - 1 / r) / (4 * π * kc)) _ r :=
    (((((hasDerivAt_const _ 1).fun_div (hasDerivAt_id' _) (by positivity)).const_sub (1 / ra)).const_mul Qs).div_const (4 * π * kc)).const_sub T1
  rw [hder.deriv]
  field_simp
  ring

end RadialHeatConductionInCylindricalAnd
